import Mathlib

/-!
# Density–length criterion for a growing charge pulse: threshold and error propagation

A layer of length Ls, permittivity es and donor density Ns carries a one-dimensional electron current; qs is the elementary charge. Diffusion, trapping and generation are neglected, and the drift speed follows the field instantly. In the uniform steady state the drift speed is vS, and the differential mobility is negative, with magnitude muS. A small density pulse enters with peak pa and leaves after time Ts with peak pb. The growth exponent is gS = ln(pb/pa). The relations vS = Ls/Ts and muS = es·gS/(qs·Ns·Ts) are taken as premises. The criterion gS ≥ 1 reads Ns·Ls ≥ KS, with threshold KS = es·vS/(qs·muS).

The relative standard errors are sL for Ls, sT for Ts and sa for each peak. Errors are independent and propagated to first order, with es and qs held fixed.
-/

open Real

namespace DensityLengthCriterionForAGrowing

/-- With the drift speed and mobility magnitude expressed through the measured quantities, and a nonzero growth exponent, the threshold KS = es·vS/(qs·muS) equals Ns·Ls/gS. -/
theorem threshold_eq_density_length_div_growth_exponent (Ns Ls Ts es qs pa pb gS muS vS KS : ℝ) (hNs : 0 < Ns) (hLs : 0 < Ls) (hTs : 0 < Ts)
    (hes : 0 < es) (hqs : 0 < qs) (hpa : 0 < pa) (hpb : 0 < pb) (hne : qs * muS ≠ 0)
    (hne1 : gS ≠ 0) (egS : gS = log (pb / pa)) (emuS : muS = es * gS / (qs * Ns * Ts))
    (evS : vS = Ls / Ts) (eKS : KS = es * vS / (qs * muS)) :
    KS = Ns * Ls / gS := by
  subst eKS evS emuS egS
  field_simp

/-- For two independent peak readings with the same relative standard error sa, the first-order variance of the growth exponent ln(pb/pa) is 2·sa². -/
theorem growth_exponent_variance (pa sa pb : ℝ) (hpa : 0 < pa) (hsa : 0 < sa) (hpb : 0 < pb) :
    (pa * sa * deriv (fun pa ↦ log (pb / pa)) pa) ^ 2 + (pb * sa * deriv (fun pb ↦ log (pb / pa)) pb) ^ 2 = 2 * sa ^ 2 := by
  have hder1 : HasDerivAt (fun pa ↦ log (pb / pa)) _ pa :=
    ((hasDerivAt_const _ pb).fun_div (hasDerivAt_id' _) (by positivity)).log (by positivity)
  have hder2 : HasDerivAt (fun pb ↦ log (pb / pa)) _ pb :=
    ((hasDerivAt_id' _).div_const pa).log (by positivity)
  rw [hder1.deriv, hder2.deriv]
  field_simp
  ring

/-- For independent errors in length and transit time, the first-order variance of the drift speed vS = Ls/Ts, divided by vS², is sL² + sT². -/
theorem drift_speed_relative_variance (Ls Ts sL sT vS : ℝ) (hLs : 0 < Ls) (hTs : 0 < Ts) (hsL : 0 < sL) (hsT : 0 < sT)
    (evS : vS = Ls / Ts) :
    ((Ls * sL * deriv (fun Ls ↦ Ls / Ts) Ls) ^ 2 + (Ts * sT * deriv (fun Ts ↦ Ls / Ts) Ts) ^ 2) / vS ^ 2 = sL ^ 2 + sT ^ 2 := by
  subst evS
  have hder1 : HasDerivAt (fun Ls ↦ Ls / Ts) _ Ls :=
    (hasDerivAt_id' _).div_const Ts
  have hder2 : HasDerivAt (fun Ts ↦ Ls / Ts) _ Ts :=
    (hasDerivAt_const _ Ls).fun_div (hasDerivAt_id' _) (by positivity)
  rw [hder1.deriv, hder2.deriv]
  field_simp
  ring

/-- The first-order covariance of the drift speed and the mobility magnitude, divided by vS·muS, is sT². The derivative of muS with respect to Ls is entered as 0, since the formula for muS does not contain Ls. -/
theorem drift_speed_mobility_relative_covariance (Ns Ls Ts es qs pa sL sT pb gS muS vS : ℝ) (hNs : 0 < Ns) (hLs : 0 < Ls) (hTs : 0 < Ts)
    (hes : 0 < es) (hqs : 0 < qs) (hpa : 0 < pa) (hsL : 0 < sL) (hsT : 0 < sT) (hpb : 0 < pb)
    (hne : vS * muS ≠ 0) (egS : gS = log (pb / pa)) (emuS : muS = es * gS / (qs * Ns * Ts))
    (evS : vS = Ls / Ts) :
    ((Ts * sT) ^ 2 * deriv (fun Ts ↦ Ls / Ts) Ts * deriv (fun Ts ↦ es * log (pb / pa) / (qs * Ns * Ts)) Ts + (Ls * sL) ^ 2 * deriv (fun Ls ↦ Ls / Ts) Ls * 0) / (vS * muS) = sT ^ 2 := by
  subst evS emuS egS
  have hder1 : HasDerivAt (fun Ts ↦ Ls / Ts) _ Ts :=
    (hasDerivAt_const _ Ls).fun_div (hasDerivAt_id' _) (by positivity)
  have hder2 : HasDerivAt (fun Ts ↦ es * log (pb / pa) / (qs * Ns * Ts)) _ Ts :=
    (hasDerivAt_const _ (es * log (pb / pa))).fun_div ((hasDerivAt_id' _).const_mul (qs * Ns)) (by positivity)
  have hder3 : HasDerivAt (fun Ls ↦ Ls / Ts) _ Ls :=
    (hasDerivAt_id' _).div_const Ts
  rw [hder1.deriv, hder2.deriv, hder3.deriv]
  grind

end DensityLengthCriterionForAGrowing
